import Mathlib

/-!
# Critical field of a type-I superconductor as a cubic in (T/Tc)²

A type-I superconductor with transition temperature Tc excludes magnetic flux completely; demagnetizing and surface effects are neglected. Its thermodynamic critical field Bc (in tesla) is assumed to be a cubic polynomial in x = (T/Tc)², where T is the temperature, with Bc = B₀ at T = 0 and Bc = 0 at Tc. The reduced critical field hs = Bc/B₀ can then be written as

hs = (1 − x)(1 − ps·x − qs·x²),

where ps and qs are dimensionless constants, so that −ps and −qs are the coefficients of x and x² in the second factor. The condensation energy per unit volume, the Gibbs energy density of the normal phase minus that of the superconducting phase in zero field, is Bc²/(2μ₀), with μ₀ the vacuum permeability. Divided by its value B₀²/(2μ₀) at T = 0, it gives the reduced condensation energy hs².
-/

open Real

namespace CriticalFieldOfATypeI

/-- For x > 0, the reduced critical field hs = (1 − x)(1 − ps·x − qs·x²) expands to 1 − (1 + ps)x + (ps − qs)x² + qs·x³. -/
theorem reduced_critical_field_expansion (x ps qs hs : ℝ) (hx : 0 < x) (ehs : hs = (1 - x) * (1 - ps * x - qs * x ^ 2)) :
    hs = 1 - (1 + ps) * x + (ps - qs) * x ^ 2 + qs * x ^ 3 := by
  subst ehs
  ring

/-- The derivative of the reduced condensation energy [(1 − x)(1 − ps·x − qs·x²)]² with respect to x = (T/Tc)² equals −2(1 + ps) at x = 0. -/
theorem reduced_condensation_energy_slope_at_zero_temperature (ps qs : ℝ) :
    deriv (fun x ↦ ((1 - x) * (1 - ps * x - qs * x ^ 2)) ^ 2) 0 = (-2) * (1 + ps) := by
  have hder : HasDerivAt (fun x ↦ ((1 - x) * (1 - ps * x - qs * x ^ 2)) ^ 2) _ 0 :=
    (((hasDerivAt_id' _).const_sub 1).fun_mul ((((hasDerivAt_id' _).const_mul ps).const_sub 1).fun_sub (((hasDerivAt_id' _).fun_pow 2).const_mul qs))).fun_pow 2
  rw [hder.deriv]
  ring

end CriticalFieldOfATypeI
